import Mathlib

/-!
# Off-diagonal Lagrange multipliers in a 1s²2s system

In restricted open-shell Hartree–Fock theory of a 1s²2s system, the real orbital φ₁ is doubly occupied and φ₂ singly occupied. Their Fock operators are F₁ = h+J₁+J₂−½K₂ and F₂ = h+2J₁−K₁, with one-electron operator h, Coulomb operators J and exchange operators K. Write (ij|kl) for the Coulomb energy between the distributions φᵢφⱼ and φₖφₗ.

The symbols are h12 = ⟨φ₁|h|φ₂⟩, X = (11|12), Y = (12|22), f1s = ⟨φ₂|F₁|φ₁⟩ and f2s = ⟨φ₁|F₂|φ₂⟩. The expressions f1s = h12+X+Y/2 and f2s = h12+X are taken as premises. Bs = h12+X+Y is half the slope of the energy under rotation of φ₁ toward φ₂.

For stationary orthonormal orbitals, Bs vanishes, so h12 = −X−Y. Then f1s and f2s equal the off-diagonal multipliers λ₁ and λ₂ in the orbital equations F₁φ₁ = ε₁φ₁+λ₁φ₂ and F₂φ₂ = ε₂φ₂+λ₂φ₁, where ε₁ and ε₂ are the diagonal multipliers.
-/

open Real

namespace OffDiagonalLagrangeMultipliersInA

/-- The occupation-weighted difference of the off-diagonal Fock elements, 2⟨φ₂|F₁|φ₁⟩ − ⟨φ₁|F₂|φ₂⟩, equals Bs = h12 + (11|12) + (12|22). -/
theorem occupation_weighted_fock_difference (h12 X Y Bs f1s f2s : ℝ) (eBs : Bs = h12 + X + Y) (ef1s : f1s = h12 + X + Y / 2)
    (ef2s : f2s = h12 + X) :
    2 * f1s - f2s = Bs := by
  subst ef2s ef1s eBs
  ring

/-- With the stationary value −X − Y inserted for h12, the expression h12 + X + Y/2 for the multiplier λ₁ of the 1s equation reduces to −½(12|22). -/
theorem closed_shell_multiplier_at_stationarity (X Y : ℝ) :
    (-X) - Y + X + Y / 2 = (-Y) / 2 := by
  ring

/-- With the stationary value −X − Y inserted for h12, the expression h12 + X for the multiplier λ₂ of the 2s equation reduces to −(12|22). -/
theorem open_shell_multiplier_at_stationarity (X Y : ℝ) :
    (-X) - Y + X = -Y := by
  ring

/-- The difference of the off-diagonal Fock elements, ⟨φ₂|F₁|φ₁⟩ − ⟨φ₁|F₂|φ₂⟩, equals ½(12|22). -/
theorem off_diagonal_fock_difference (h12 X Y f1s f2s : ℝ) (ef1s : f1s = h12 + X + Y / 2) (ef2s : f2s = h12 + X) :
    f1s - f2s = Y / 2 := by
  subst ef2s ef1s
  ring

end OffDiagonalLagrangeMultipliersInA
